import Mathlib

/-!
# Slope and intercept of a two-point Porod fit for a porous solid with diffuse walls

A porous solid is modelled as the region where a zero-mean Gaussian random field with correlation coefficient exp(−r²/2ℓ²) at distance r is positive. Its walls have a Gaussian profile of root-mean-square width σ. For scattering vector magnitude q with qℓ ≫ 1, the small-angle intensity I obeys ln(q⁴I) ≈ ln K − σ²q² + 1/(qℓ)², where K is the Porod constant and the last term comes from the pore geometry.

A straight line is drawn through two points of ln(q⁴I) plotted against q². Its negative slope defines σ_fit², and its intercept defines ln K_fit. The symbols a and b are the positive values of q at these two points, with a² ≠ b². The theorems are the algebraic identities that simplify the contribution of the geometric term to the negative slope and to the intercept, with the common factor 1/ℓ² omitted.
-/

open Real

namespace SlopeAndInterceptOfATwo

/-- The line through the values of 1/q² at q = a and q = b, plotted against q², has negative slope 1/(a²b²). Multiplied by 1/ℓ², this is the contribution of the pore geometry to σ_fit². -/
theorem geometric_term_negative_slope (a b : ℝ) (ha : 0 < a) (hb : 0 < b) (hne : b ^ 2 - a ^ 2 ≠ 0) :
    (1 / a ^ 2 - 1 / b ^ 2) / (b ^ 2 - a ^ 2) = 1 / (a ^ 2 * b ^ 2) := by
  field_simp

/-- The line through the values of 1/q² at q = a and q = b, plotted against q², has intercept 1/a² + 1/b². Multiplied by 1/ℓ², this is the contribution of the pore geometry to ln K_fit. -/
theorem geometric_term_intercept (a b : ℝ) (ha : 0 < a) (hb : 0 < b) (hne : b ^ 2 - a ^ 2 ≠ 0) :
    (b ^ 2 / a ^ 2 - a ^ 2 / b ^ 2) / (b ^ 2 - a ^ 2) = 1 / a ^ 2 + 1 / b ^ 2 := by
  field_simp
  ring

end SlopeAndInterceptOfATwo
